import Mathlib

/-!
# Popping of a clamped resist crust above trapped solvent

A long, thin elastic crust of uniform thickness covers a resist line of width b and is clamped along both long edges. Beneath it, pure liquid solvent is in equilibrium with its ideal vapour; outside is vacuum. The liquid's molar volume is neglected, and the molar heat of vaporisation L is constant.

q is the pressure difference across the crust, D its bending stiffness, and x the distance from one edge across the line. A is the solvent's boiling temperature at the reference pressure p₀, and r = R/L, with R the gas constant. The crust breaks at the vapour pressure 2σt²/b², with σ its fracture stress and t its thickness. In the theorem with Ta, k is this breaking pressure and g is p₀; in the one with Tw, k = 2σt²/p₀. Ta and Tw both denote the popping temperature.
-/

open Real

namespace PoppingOfAClampedResistCrust

/-- The deflection q x² (b − x)² / (24 D) of the crust has zero slope at the clamped edge x = b. -/
theorem deflection_slope_zero_at_far_clamp (b q D : ℝ) (hb : 0 < b) (hq : 0 < q) (hD : 0 < D) :
    deriv (fun x ↦ q * x ^ 2 * (b - x) ^ 2 / (24 * D)) b = 0 := by
  have hder : HasDerivAt (fun x ↦ q * x ^ 2 * (b - x) ^ 2 / (24 * D)) _ b :=
    ((((hasDerivAt_id' _).fun_pow 2).const_mul q).fun_mul (((hasDerivAt_id' _).const_sub b).fun_pow 2)).div_const (24 * D)
  rw [hder.deriv]
  ring

/-- At the popping temperature Ta and the breaking pressure k, the molar chemical potential of the vapour minus that of the liquid, divided by R, is zero. -/
theorem chemical_potentials_equal_at_popping (A r k g Ta : ℝ) (hA : 0 < A) (hr : 0 < r) (hk : 0 < k) (hg : 0 < g)
    (hne : 1 / A - r * log (k / g) ≠ 0) (eTa : Ta = 1 / (1 / A - r * log (k / g))) :
    (1 - Ta / A) / r + Ta * log (k / g) = 0 := by
  subst eTa
  grind

/-- The derivative of the popping temperature with respect to the line width b, with k, r and A held fixed, is −2 r Tw² / b. -/
theorem deriv_popping_temperature_wrt_width (b A r k Tw : ℝ) (hb : 0 < b) (hA : 0 < A) (hr : 0 < r) (hk : 0 < k)
    (hne : 1 / A - r * log (k / b ^ 2) ≠ 0) (eTw : Tw = 1 / (1 / A - r * log (k / b ^ 2))) :
    deriv (fun b ↦ 1 / (1 / A - r * log (k / b ^ 2))) b = (-2) * r * Tw ^ 2 / b := by
  subst eTw
  have hder : HasDerivAt (fun b ↦ 1 / (1 / A - r * log (k / b ^ 2))) _ b :=
    (hasDerivAt_const _ 1).fun_div (((((hasDerivAt_const _ k).fun_div ((hasDerivAt_id' _).fun_pow 2) (by positivity)).log (by positivity)).const_mul r).const_sub (1 / A)) hne
  rw [hder.deriv]
  field_simp
  ring

end PoppingOfAClampedResistCrust
